import Mathlib

/-!
# Metal uptake and mass gain of a precursor on a hydroxylated surface

A precursor with one metal atom and n identical ligands reacts with a hydroxylated, initially ligand-free surface. Each consumed hydroxyl gives its hydrogen to one ligand, which leaves; nothing else leaves. Per area, x hydroxyls are consumed, and retained ligands fill the surface to a steric limit of L ligands, independent of x. Counting ligands gives the metal uptake (L + x)/n, in atoms per area, which the theorems take as their starting point. If the retained ligands are discs of diameter d in a flat, close-packed hexagonal layer, then L = 2/(√3·d²). The masses of a metal atom, a ligand and a hydrogen atom are m1, m2 and m3, respectively. The mass gain per area is the mass of the arriving precursors minus that of the departing protonated ligands. All quantities are positive, log is the natural logarithm, and the comments write ξ for x/L.
-/

open Real

namespace MetalUptakeAndMassGainOf

/-- At fixed L and n, the local exponent of the metal uptake in the hydroxyl consumption, x times the derivative of log((L + x)/n) with respect to x, equals ξ/(1 + ξ). -/
theorem uptake_exponent_in_hydroxyl_consumption (n L x : ℝ) (hn : 0 < n) (hL : 0 < L) (hx : 0 < x) :
    x * deriv (fun x ↦ log ((L + x) / n)) x = x / L / (1 + x / L) := by
  have hder : HasDerivAt (fun x ↦ log ((L + x) / n)) _ x :=
    (((hasDerivAt_id' _).const_add L).div_const n).log (by positivity)
  rw [hder.deriv]
  field_simp

/-- For close-packed ligand discs at fixed x and n, the local exponent of the metal uptake in the diameter, d times the derivative of its logarithm with respect to d, equals −2/(1 + ξ), where ξ = √3·x·d²/2. -/
theorem uptake_exponent_in_ligand_diameter (n x d : ℝ) (hn : 0 < n) (hx : 0 < x) (hd : 0 < d) :
    d * deriv (fun d ↦ log ((2 / (√3 * d ^ 2) + x) / n)) d = (-2) / (1 + √3 * x * d ^ 2 / 2) := by
  have hder : HasDerivAt (fun d ↦ log ((2 / (√3 * d ^ 2) + x) / n)) _ d :=
    ((((hasDerivAt_const _ 2).fun_div (((hasDerivAt_id' _).fun_pow 2).const_mul (√3)) (by positivity)).add_const x).div_const n).log (by positivity)
  rw [hder.deriv]
  field_simp
  ring

/-- The mass of (L + x)/n arriving precursors minus that of x departing protonated ligands equals a steric term L·(m1/n + m2) plus an exchange term x·(m1/n − m3). -/
theorem mass_gain_splits_into_steric_and_exchange_terms (n L x m1 m2 m3 : ℝ) (hn : 0 < n) (hL : 0 < L) (hx : 0 < x) (hm1 : 0 < m1) (hm2 : 0 < m2)
    (hm3 : 0 < m3) :
    (L + x) / n * (m1 + n * m2) - x * (m2 + m3) = L * (m1 / n + m2) + x * (m1 / n - m3) := by
  field_simp
  ring

/-- The mass gain per area, L·(m1/n + m2) + x·(m1/n − m3), divided by the metal uptake (L + x)/n equals m1 − n·m3 + n·(m2 + m3)/(1 + ξ). -/
theorem mass_gain_per_metal_atom (n L x m1 m2 m3 : ℝ) (hn : 0 < n) (hL : 0 < L) (hx : 0 < x) (hm1 : 0 < m1) (hm2 : 0 < m2)
    (hm3 : 0 < m3) :
    (L * (m1 / n + m2) + x * (m1 / n - m3)) / ((L + x) / n) = m1 - n * m3 + n * (m2 + m3) / (1 + x / L) := by
  field_simp
  ring

end MetalUptakeAndMassGainOf
